import Mathlib

/-!
# Gas flow in the annulus around a wafer load

An ideal, isothermal gas flows steadily and laminarly through a tube of inner radius b, around a coaxial cylindrical wafer load of radius a. Inertia is neglected in the force balance. G is the negative derivative of the pressure with respect to the downstream axial coordinate, and eta is the dynamic viscosity. Without slip, the axial velocity at distance r from the axis is G/(4·eta)·(a² − r² + (b² − a²)·log(r/a)/log(b/a)).

Along the load, w is the distance upstream from its downstream end, q the pressure at that end, pw the pressure at w, and g the decrease of the squared pressure per unit length downstream. B is the axial momentum flux per unit area times the pressure, a constant.

For slip, the annulus is replaced by a plane gap of width d, with y the distance from one wall and lam the slip length.
-/

open Real

namespace GasFlowInTheAnnulusAround

/-- The annular velocity profile without slip vanishes at the surface of the load. -/
theorem annular_velocity_zero_at_load (a b G eta : ℝ) (ha : 0 < a) (hb : 0 < b) (hG : 0 < G) (heta : 0 < eta)
    (hne : log (b / a) ≠ 0) :
    G / (4 * eta) * (a ^ 2 - a ^ 2 + (b ^ 2 - a ^ 2) * log (a / a) / log (b / a)) = 0 := by
  norm_num

/-- The annular velocity profile without slip vanishes at the inner wall of the tube. -/
theorem annular_velocity_zero_at_tube_wall (a b G eta : ℝ) (ha : 0 < a) (hb : 0 < b) (hG : 0 < G) (heta : 0 < eta)
    (hne : log (b / a) ≠ 0) :
    G / (4 * eta) * (a ^ 2 - b ^ 2 + (b ^ 2 - a ^ 2) * log (b / a) / log (b / a)) = 0 := by
  field_simp
  ring

/-- For the square-root pressure profile, the pressure times its derivative with respect to the upstream distance w equals the constant g/2. -/
theorem pressure_times_pressure_gradient (q g w pw : ℝ) (hq : 0 < q) (hg : 0 < g) (hw : 0 < w) (epw : pw = √(q ^ 2 + g * w)) :
    pw * deriv (fun w ↦ √(q ^ 2 + g * w)) w = g / 2 := by
  subst epw
  have hder : HasDerivAt (fun w ↦ √(q ^ 2 + g * w)) _ w :=
    (((hasDerivAt_id' _).const_mul g).const_add (q ^ 2)).sqrt (by positivity)
  rw [hder.deriv]
  field_simp

/-- On the square-root pressure profile, the downstream gradient of the momentum flux per unit area, divided by the driving pressure gradient, equals B divided by the squared local pressure. -/
theorem inertia_to_pressure_gradient_ratio (q g w B pw : ℝ) (hq : 0 < q) (hg : 0 < g) (hw : 0 < w) (hB : 0 < B)
    (hne : deriv (fun w ↦ √(q ^ 2 + g * w)) w ≠ 0) (epw : pw = √(q ^ 2 + g * w)) :
    (-deriv (fun w ↦ B / √(q ^ 2 + g * w)) w) / deriv (fun w ↦ √(q ^ 2 + g * w)) w = B / pw ^ 2 := by
  subst epw
  have hder1 : HasDerivAt (fun w ↦ B / √(q ^ 2 + g * w)) _ w :=
    (hasDerivAt_const _ B).fun_div ((((hasDerivAt_id' _).const_mul g).const_add (q ^ 2)).sqrt (by positivity)) (by positivity)
  have hder2 : HasDerivAt (fun w ↦ √(q ^ 2 + g * w)) _ w :=
    (((hasDerivAt_id' _).const_mul g).const_add (q ^ 2)).sqrt (by positivity)
  rw [hder1.deriv, hder2.deriv]
  field_simp
  ring

/-- At the wall y = 0, the velocity profile of the plane gap equals the slip length times its derivative with respect to y. -/
theorem slip_condition_at_first_wall (G eta d lam : ℝ) (hG : 0 < G) (heta : 0 < eta) (hd : 0 < d) (hlam : 0 < lam) :
    G / (2 * eta) * (0 * (d - 0) + lam * d) = lam * deriv (fun y ↦ G / (2 * eta) * (y * (d - y) + lam * d)) 0 := by
  have hder : HasDerivAt (fun y ↦ G / (2 * eta) * (y * (d - y) + lam * d)) _ 0 :=
    (((hasDerivAt_id' _).fun_mul ((hasDerivAt_id' _).const_sub d)).add_const (lam * d)).const_mul (G / (2 * eta))
  rw [hder.deriv]
  ring

/-- At the wall y = d, the velocity profile of the plane gap equals minus the slip length times its derivative with respect to y. -/
theorem slip_condition_at_second_wall (G eta d lam : ℝ) (hG : 0 < G) (heta : 0 < eta) (hd : 0 < d) (hlam : 0 < lam) :
    G / (2 * eta) * (d * (d - d) + lam * d) = (-lam) * deriv (fun y ↦ G / (2 * eta) * (y * (d - y) + lam * d)) d := by
  have hder : HasDerivAt (fun y ↦ G / (2 * eta) * (y * (d - y) + lam * d)) _ d :=
    (((hasDerivAt_id' _).fun_mul ((hasDerivAt_id' _).const_sub d)).add_const (lam * d)).const_mul (G / (2 * eta))
  rw [hder.deriv]
  ring

end GasFlowInTheAnnulusAround
